import Mathlib

/-!
# Static dielectric constant of an insulator with bootstrap-type exchange–correlation kernels

A cubic insulator responds linearly in the optical limit, without local fields (Hartree atomic units). The wave number is q, and vc is the Coulomb interaction 4π/q². The exchange–correlation kernel fk is real and frequency independent. The Kohn–Sham response is χ₀ = −ch = −q²·p/(4π), so p is the RPA dielectric function minus one, and x is p at zero frequency. For one interband transition, De is the energy and q·dd the modulus of the overlap of the cell-periodic Bloch functions; om is the frequency. The macroscopic dielectric function obeys 1/ε_M = 1 + vc·χ, with χ from the Dyson equation. A long-range kernel is −al/q², attractive for al > 0. Bootstrap-type kernels are 1/(s·χ₀) with static χ₀ and screening constant s, also written 1 + t. The bootstrap kernel takes s = ε_M(0); the RPA-bootstrap kernel takes s = ε₀ = 1 + x.
-/

open Real

namespace StaticDielectricConstantOfAnInsulator

/-- For one transition, the resonant and antiresonant terms of the Kohn–Sham response, with spin factor 2 and without the inverse crystal volume, multiplied by −4π/q², give 16π·dd²·De/(De² − om²) away from resonance. This expression does not contain q. -/
theorem single_transition_contribution_to_rpa_response (q dd De om : ℝ) (hq : 0 < q) (hdd : 0 < dd) (hDe : 0 < De) (hom : 0 < om)
    (hne : om - De ≠ 0) (hne1 : De ^ 2 - om ^ 2 ≠ 0) :
    (-(4 * π / q ^ 2)) * 2 * q ^ 2 * dd ^ 2 * (1 / (om - De) - 1 / (om + De)) = 16 * π * dd ^ 2 * De / (De ^ 2 - om ^ 2) := by
  field_simp
  ring

/-- With χ₀ = −ch and the Dyson response χ = χ₀/(1 − (vc + fk)·χ₀), the reciprocal of 1 + vc·χ equals 1 − vc·χ₀/(1 − fk·χ₀). This is stated for positive vc, fk and ch and nonzero denominators. -/
theorem macroscopic_dielectric_function_from_dyson_equation (vc fk ch : ℝ) (hvc : 0 < vc) (hfk : 0 < fk) (hch : 0 < ch)
    (hne : 1 + vc * (-ch) / (1 - (vc + fk) * (-ch)) ≠ 0) (hne1 : 1 - (vc + fk) * (-ch) ≠ 0)
    (hne2 : 1 - fk * (-ch) ≠ 0) :
    1 / (1 + vc * (-ch) / (1 - (vc + fk) * (-ch))) = 1 - vc * (-ch) / (1 - fk * (-ch)) := by
  grind

/-- With the Coulomb interaction 4π/q², the attractive kernel −al/q² and χ₀ = −q²·p/(4π), the expression for the macroscopic dielectric function reduces to 1 + p/(1 − al·p/(4π)), for positive p and a nonzero denominator. -/
theorem dielectric_function_with_long_range_kernel (q p al : ℝ) (hq : 0 < q) (hp : 0 < p) (hal : 0 < al)
    (hne : 1 - (-al) / q ^ 2 * ((-q ^ 2) * p / (4 * π)) ≠ 0)
    (hne1 : 1 - al * p / (4 * π) ≠ 0) :
    1 - 4 * π / q ^ 2 * ((-q ^ 2) * p / (4 * π)) / (1 - (-al) / q ^ 2 * ((-q ^ 2) * p / (4 * π))) = 1 + p / (1 - al * p / (4 * π)) := by
  field_simp
  ring

/-- The kernel 1/(s·χ₀), with the static response χ₀ = −q²·x/(4π) and positive s and x, has the long-range form −al/q² with strength al = 4π/(s·x). -/
theorem bootstrap_type_kernel_is_long_range (x s q : ℝ) (hx : 0 < x) (hs : 0 < s) (hq : 0 < q)
    (hne : s * ((-q ^ 2) * x / (4 * π)) ≠ 0) :
    1 / (s * ((-q ^ 2) * x / (4 * π))) = (-(4 * π / (s * x))) / q ^ 2 := by
  field_simp

/-- For a screening constant 1 + t greater than one, the static dielectric constant 1 + x/(1 − 1/(1 + t)) equals the RPA value 1 + x plus x/t. -/
theorem static_dielectric_constant_for_given_screening (x t : ℝ) (hx : 0 < x) (ht : 0 < t) (hne : 1 - 1 / (1 + t) ≠ 0) :
    1 + x / (1 - 1 / (1 + t)) = 1 + x + x / t := by
  grind

/-- When the screening constant is the RPA value ε₀ = 1 + x, the static dielectric constant 1 + x/(1 − 1/(1 + x)) equals x + 2, that is, ε₀ + 1. -/
theorem rpa_bootstrap_static_constant_is_rpa_plus_one (x : ℝ) (hx : 0 < x) (hne : 1 - 1 / (1 + x) ≠ 0) :
    1 + x / (1 - 1 / (1 + x)) = x + 2 := by
  grind

end StaticDielectricConstantOfAnInsulator
